import Mathlib

/-!
# Wetting of a wall in the Sullivan model

A fluid in front of a planar wall has a hard core and the attraction −a·λ²·exp(−λr)/(4πr) between molecules at distance r, treated in mean field. The wall adds the potential −ε·exp(−κz) at distance z.

At density rho, the hard-core part has pressure P and chemical potential μₕ; w is μₕ minus the chemical potential of the fluid, and p is the bulk pressure. For equal decay constants, κ = λ, the first integral of the profile equation is (dw/dz)² = λ²(w² − 2a(P − p)).

For unequal ones, q = κ/λ, and s is a divided by the derivative of μₕ with respect to density, taken at the liquid density ρₗ. The threshold for thick liquid films comes from the profile equation linearised about the liquid.

In the lattice-gas example, x is the filling, the density times the cell volume b, with μₕ = kT·ln(x/(1 − x)) and P = −(kT/b)·ln(1 − x).
-/

open Real

namespace WettingOfAWallInThe

/-- The square of w − a·rho, minus the first-integral expression w² − 2a(P − p), equals −2a times the excess grand potential density of a uniform fluid, rho·w − P − a·rho²/2 + p. -/
theorem sq_sub_first_integral_eq_excess_grand_potential (a w P p rho : ℝ) (ha : 0 < a) (hw : 0 < w) (hP : 0 < P) (hp : 0 < p) (hrho : 0 < rho) :
    (w - a * rho) ^ 2 - (w ^ 2 - 2 * a * (P - p)) = (-2) * a * (rho * w - P - a * rho ^ 2 / 2 + p) := by
  ring

/-- The threshold value of 2ε/(a·ρₗ) for thick liquid films, 2(q² − 1 + s)/((1 + q)s), equals the sum of 2(q − 1)/s and 2/(1 + q). -/
theorem thick_film_threshold_eq_sum (q s : ℝ) (hq : 0 < q) (hs : 0 < s) :
    2 * (q ^ 2 - 1 + s) / ((1 + q) * s) = 2 * (q - 1) / s + 2 / (1 + q) := by
  field_simp
  ring

/-- For the hard core of the lattice gas, the derivative of b·P/(kT) with respect to the filling x equals x times the derivative of μₕ/(kT) with respect to x. This is the Gibbs–Duhem relation at fixed temperature. -/
theorem lattice_gas_gibbs_duhem (x : ℝ) (hx : 0 < x) (hne : 1 - x ≠ 0) :
    deriv (fun x ↦ -log (1 - x)) x = x * deriv (fun x ↦ log (x / (1 - x))) x := by
  have hder1 : HasDerivAt (fun x ↦ -log (1 - x)) _ x :=
    (((hasDerivAt_id' _).const_sub 1).log hne).fun_neg
  have hder2 : HasDerivAt (fun x ↦ log (x / (1 - x))) _ x :=
    ((hasDerivAt_id' _).fun_div ((hasDerivAt_id' _).const_sub 1) hne).log (by positivity)
  rw [hder1.deriv, hder2.deriv]
  field_simp
  ring

end WettingOfAWallInThe
